import Mathlib

/-!
# Detuning the sampling rate in a Monte Carlo estimate of the MP2 energy of H₂

In minimal-basis H₂, the second-order Møller–Plesset (MP2) correlation energy is an integral over four points in space and a variable τ ≥ 0. The integrand depends on τ through exp(−2Δτ), where Δ > 0 is the gap between the occupied and the empty orbital. A Monte Carlo estimate draws τ from the density λ·exp(−λτ).

The symbol s = λ/(2Δ) is the sampling rate relative to the integrand's decay rate, so s − 1 is the detuning, and u = 2Δτ is the dimensionless form of τ. Each sample contains the factor x_τ = (2Δ/λ)·exp(−(2Δ − λ)τ) = exp((s − 1)u)/s, which has mean 1. For 0 < s < 2 its second moment is Q_τ = 1/(s(2 − s)). These expressions for x_τ and Q_τ are taken as given.
-/

open Real

namespace DetuningTheSamplingRateInA

/-- At fixed u = 2Δτ > 0, the derivative of the sample factor x_τ = exp((s − 1)u)/s with respect to the relative sampling rate s equals u − 1 at s = 1. -/
theorem sample_factor_derivative_at_matched_rate (u : ℝ) (hu : 0 < u) :
    deriv (fun s ↦ exp ((s - 1) * u) / s) 1 = u - 1 := by
  have hder : HasDerivAt (fun s ↦ exp ((s - 1) * u) / s) _ 1 :=
    (((hasDerivAt_id' _).sub_const 1).mul_const u).exp.fun_div (hasDerivAt_id' _) (by positivity)
  rw [hder.deriv]
  norm_num

/-- For s > 0 and nonzero denominators, the expression 1/(s(2 − s)), which is the second moment Q_τ when s < 2, equals 1/(1 − (s − 1)²), written in terms of the detuning s − 1. -/
theorem second_moment_expression_in_terms_of_detuning (s : ℝ) (hs : 0 < s) (hne : s * (2 - s) ≠ 0) (hne1 : 1 - (s - 1) ^ 2 ≠ 0) :
    1 / (s * (2 - s)) = 1 / (1 - (s - 1) ^ 2) := by
  ring

end DetuningTheSamplingRateInA
